import Mathlib

/-!
# Momentum and heat budgets of the buoyant wall layer in a low-Prandtl melt

A vertical wall is hotter by ΔT than a still melt of small Prandtl number. A steady, laminar, slender Boussinesq layer rises beside it. Wall stress is neglected, so the melt slips. Here x is the height above the wall's lower edge, kap the thermal diffusivity, and G = gβΔT, with gravitational acceleration g and expansion coefficient β.

The profiles are assumed to keep fixed shapes: upward velocity Uc·φ(ζ) and excess temperature ΔT·χ(ζ), where ζ = y/ell, y is the distance from the wall, and φ(0) = χ(0) = 1. Thus Uc is the slip speed and ell the layer's width scale. The shape constants are Jm = ∫φ² dζ, Jb = ∫χ dζ, Jh = ∫φχ dζ (from 0 to ∞) and sl = −χ′(0). The theorems check explicit Uc and ell against the layer's integrated budgets, for positive x, G, kap and shape constants.
-/

open Real

namespace MomentumAndHeatBudgetsOfThe

/-- The slip speed Uc = √(4·Jb·G·x/(5·Jm)) and the width ell = √(4·sl·kap·x/(3·Jh·Uc)), taken as functions of the height x, satisfy the momentum budget without wall stress, Jm·d(Uc²·ell)/dx = G·Jb·ell. That is, their momentum flux grows with height at the rate set by buoyancy. -/
theorem speed_and_width_satisfy_momentum_budget (x G kap Jm Jb Jh sl Uc ell : ℝ) (hx : 0 < x) (hG : 0 < G) (hkap : 0 < kap)
    (hJm : 0 < Jm) (hJb : 0 < Jb) (hJh : 0 < Jh) (hsl : 0 < sl)
    (eUc : Uc = √(4 * Jb * G * x / (5 * Jm)))
    (eell : ell = √(4 * sl * kap * x / (3 * Jh * Uc))) :
    Jm * deriv (fun x ↦ (√(4 * Jb * G * x / (5 * Jm))) ^ 2 * √(4 * sl * kap * x / (3 * Jh * √(4 * Jb * G * x / (5 * Jm))))) x = G * Jb * ell := by
  subst eell eUc
  have hder : HasDerivAt (fun x ↦ (√(4 * Jb * G * x / (5 * Jm))) ^ 2 * √(4 * sl * kap * x / (3 * Jh * √(4 * Jb * G * x / (5 * Jm))))) _ x :=
    (((((hasDerivAt_id' _).const_mul (4 * Jb * G)).div_const (5 * Jm)).sqrt (by positivity)).fun_pow 2).fun_mul ((((hasDerivAt_id' _).const_mul (4 * sl * kap)).fun_div (((((hasDerivAt_id' _).const_mul (4 * Jb * G)).div_const (5 * Jm)).sqrt (by positivity)).const_mul (3 * Jh)) (by positivity)).sqrt (by positivity))
  rw [hder.deriv]
  grind

/-- The slip speed Uc = √(4·Jb·G·x/(5·Jm)) and the width ell = √(4·sl·kap·x/(3·Jh·Uc)), taken as functions of the height x, satisfy the heat budget Jh·d(Uc·ell)/dx = kap·sl/ell. That is, their flux of excess heat grows with height at the rate set by conduction from the wall. -/
theorem speed_and_width_satisfy_heat_budget (x G kap Jm Jb Jh sl Uc ell : ℝ) (hx : 0 < x) (hG : 0 < G) (hkap : 0 < kap)
    (hJm : 0 < Jm) (hJb : 0 < Jb) (hJh : 0 < Jh) (hsl : 0 < sl)
    (eUc : Uc = √(4 * Jb * G * x / (5 * Jm)))
    (eell : ell = √(4 * sl * kap * x / (3 * Jh * Uc))) :
    Jh * deriv (fun x ↦ √(4 * Jb * G * x / (5 * Jm)) * √(4 * sl * kap * x / (3 * Jh * √(4 * Jb * G * x / (5 * Jm))))) x = kap * sl / ell := by
  subst eell eUc
  have hder : HasDerivAt (fun x ↦ √(4 * Jb * G * x / (5 * Jm)) * √(4 * sl * kap * x / (3 * Jh * √(4 * Jb * G * x / (5 * Jm))))) _ x :=
    ((((hasDerivAt_id' _).const_mul (4 * Jb * G)).div_const (5 * Jm)).sqrt (by positivity)).fun_mul ((((hasDerivAt_id' _).const_mul (4 * sl * kap)).fun_div (((((hasDerivAt_id' _).const_mul (4 * Jb * G)).div_const (5 * Jm)).sqrt (by positivity)).const_mul (3 * Jh)) (by positivity)).sqrt (by positivity))
  rw [hder.deriv]
  grind

end MomentumAndHeatBudgetsOfThe
